import Mathlib

/-!
# Collector field and current-induced base width in an npn transistor

An n⁻ collector of width L lies between the base (x = 0) and an n⁺ subcollector (x = L). The model is one-dimensional and stationary. The ionised donor density Nd and the permittivity ep are uniform. The voltage U, reverse bias plus built-in potential, falls entirely across the collector. In the hole-free space-charge layer, electrons of charge −q carry the whole current at the saturated velocity v.

F = dψ/dx is the derivative of the electrostatic potential ψ. For a fully depleted collector, Js = q·v·Nd + j is the magnitude of the current density, j its excess over q·v·Nd, and aa = (Js/v − q·Nd)/ep.

At a current density of magnitude Jf above the Kirk threshold, holes form a neutral, field-free induced base of width Wf next to the base. The space-charge layer fills the remaining width L − Wf.
-/

open Real

namespace CollectorFieldAndCurrentInducedBase

/-- In the fully depleted collector, the field profile F(x) = U/L + aa·(x − L/2) has the derivative aa with respect to x. -/
theorem deriv_field_fully_depleted_collector (q v Nd L U ep j x Js aa : ℝ) (hq : 0 < q) (hv : 0 < v) (hNd : 0 < Nd) (hL : 0 < L)
    (hU : 0 < U) (hep : 0 < ep) (hj : 0 < j) (hx : 0 < x) (eJs : Js = q * v * Nd + j)
    (eaa : aa = (Js / v - q * Nd) / ep) :
    deriv (fun x ↦ U / L + ((q * v * Nd + j) / v - q * Nd) / ep * (x - L / 2)) x = aa := by
  subst eaa eJs
  have hder : HasDerivAt (fun x ↦ U / L + ((q * v * Nd + j) / v - q * Nd) / ep * (x - L / 2)) _ x :=
    (((hasDerivAt_id' _).sub_const (L / 2)).const_mul (((q * v * Nd + j) / v - q * Nd) / ep)).const_add (U / L)
  rw [hder.deriv]
  ring

/-- At fixed current density, voltage and collector width, the derivative of the induced base width with respect to the donor density is −q·(L − Wf) / (2·(Jf/v − q·Nd)). -/
theorem deriv_induced_base_width_wrt_donor_density (q v Nd L U ep Jf Wf : ℝ) (hq : 0 < q) (hv : 0 < v) (hNd : 0 < Nd) (hL : 0 < L)
    (hU : 0 < U) (hep : 0 < ep) (hJf : 0 < Jf) (hne : Jf / v - q * Nd ≠ 0)
    (hne1 : 2 * (Jf / v - q * Nd) ≠ 0) (eWf : Wf = L - √(2 * ep * U / (Jf / v - q * Nd))) :
    deriv (fun Nd ↦ L - √(2 * ep * U / (Jf / v - q * Nd))) Nd = (-q) * (L - Wf) / (2 * (Jf / v - q * Nd)) := by
  subst eWf
  have hder : HasDerivAt (fun Nd ↦ L - √(2 * ep * U / (Jf / v - q * Nd))) _ Nd :=
    (((hasDerivAt_const _ (2 * ep * U)).fun_div (((hasDerivAt_id' _).const_mul q).const_sub (Jf / v)) hne).sqrt (by positivity)).const_sub L
  rw [hder.deriv]
  grind

end CollectorFieldAndCurrentInducedBase
